import Mathlib

/-!
# Saturated memory-cell current with source resistance

A conducting memory cell is read in saturation through an ohmic resistance R between its intrinsic source and the grounded source terminal. U > 0 is the applied overdrive: the control-gate voltage relative to that terminal minus the threshold voltage. The current I leaves the overdrive y = U − I·R for the channel, which obeys the square law I = (k/2)·y² with constant gain k. The threshold, measured from the intrinsic source, is taken as independent of the source potential, and the drain has no series resistance. The resulting current is I = (1 + kRU − √(1 + 2kRU))/(kR²).

In dimensionless form, s = kRU is the coupling parameter, f = I/(kU²/2) is the current relative to its value without resistance, q = y/U is the fraction of the overdrive left for the channel, and g = 1 − q is the fraction that drops across the resistor.
-/

open Real

namespace SaturatedMemoryCellCurrentWithSource

/-- For s > 0, with the closed forms of f and q, the current relative to the resistor limit U/R, written as s·f/2, equals the fraction g of the overdrive that drops across the resistor. -/
theorem current_over_resistor_limit_eq_resistor_fraction (s f q g : ℝ) (hs : 0 < s) (ef : f = 4 / (1 + √(1 + 2 * s)) ^ 2)
    (eq : q = 2 / (1 + √(1 + 2 * s))) (eg : g = 1 - q) :
    s * f / 2 = g := by
  subst eg eq ef
  grind

/-- For positive k, R and U, the derivative of the closed-form saturated current with respect to the applied overdrive U, the external transconductance, is (1 − 1/√(1 + 2kRU))/R. -/
theorem deriv_current_wrt_overdrive (k R U : ℝ) (hk : 0 < k) (hR : 0 < R) (hU : 0 < U) :
    deriv (fun U ↦ (1 + k * R * U - √(1 + 2 * k * R * U)) / (k * R ^ 2)) U = (1 - 1 / √(1 + 2 * k * R * U)) / R := by
  have hder : HasDerivAt (fun U ↦ (1 + k * R * U - √(1 + 2 * k * R * U)) / (k * R ^ 2)) _ U :=
    ((((hasDerivAt_id' _).const_mul (k * R)).const_add 1).fun_sub ((((hasDerivAt_id' _).const_mul (2 * k * R)).const_add 1).sqrt (by positivity))).div_const (k * R ^ 2)
  rw [hder.deriv]
  field_simp

end SaturatedMemoryCellCurrentWithSource
